import Mathlib

/-!
# Frequency identities for the dispersion energy of two molecules in a static field

Two neutral molecules A and B interact by dipole–dipole coupling. Their dispersion energy involves the product of their polarisabilities, integrated over imaginary frequencies iw. A weak uniform static field at A changes it through A's hyperpolarisability β. The symbols u and v are angular excitation frequencies of A and B. The integral ∫₀^∞ dw/((u²+w²)(v²+w²)) = π/(2uv(u+v)) is taken as given.

In a model, each molecule has a ground state and three degenerate excited states, at excitation energy ħu for A and ħv for B. B's polarisability is proportional to v²/(v²+w²), and a sum over states gives β(iw) = (2t²D/ħ²)[2/(u²+w²) + (u²−w²)/(u²+w²)²]. Here t is A's transition dipole, and D is the fully symmetric tensor of its excited-state dipole matrix elements, with the ground-state dipole subtracted. Define g(w) = [u²/(u²+w²) + 2u⁴/(u²+w²)²]/3.
-/

open Real

namespace FrequencyIdentitiesForTheDispersionEnergy

/-- For positive u, v and w with u² ≠ v², the product of the polarisability factors 1/(u²+w²) and 1/(v²+w²) equals the first minus the second, divided by v² − u². -/
theorem polarisability_denominators_partial_fractions (u v w : ℝ) (hu : 0 < u) (hv : 0 < v) (hw : 0 < w) (hne : v ^ 2 - u ^ 2 ≠ 0) :
    1 / ((u ^ 2 + w ^ 2) * (v ^ 2 + w ^ 2)) = (1 / (u ^ 2 + w ^ 2) - 1 / (v ^ 2 + w ^ 2)) / (v ^ 2 - u ^ 2) := by
  field_simp
  ring

/-- For positive excitation frequencies u and v, applying −(1/(2u)) ∂/∂u to π/(2uv(u+v)), the closed form of the dispersion frequency integral, gives π(2u+v)/(4u³v(u+v)²). -/
theorem derivative_of_dispersion_integral_closed_form (u v : ℝ) (hu : 0 < u) (hv : 0 < v) :
    (-deriv (fun u ↦ π / (2 * u * v * (u + v))) u) / (2 * u) = π * (2 * u + v) / (4 * u ^ 3 * v * (u + v) ^ 2) := by
  have hder : HasDerivAt (fun u ↦ π / (2 * u * v * (u + v))) _ u :=
    (hasDerivAt_const _ π).fun_div ((((hasDerivAt_id' _).const_mul 2).mul_const v).fun_mul ((hasDerivAt_id' _).add_const v)) (by positivity)
  rw [hder.deriv]
  field_simp
  ring

/-- For positive u and w, the model hyperpolarisability β(iw), with the factor t²D/ħ² removed, equals its static value 6/u² times the shape function g(w). -/
theorem model_hyperpolarisability_eq_static_value_times_shape (u w : ℝ) (hu : 0 < u) (hw : 0 < w) :
    2 * (2 / (u ^ 2 + w ^ 2) + (u ^ 2 - w ^ 2) / (u ^ 2 + w ^ 2) ^ 2) = 6 / u ^ 2 * (u ^ 2 / (u ^ 2 + w ^ 2) + 2 * u ^ 4 / (u ^ 2 + w ^ 2) ^ 2) / 3 := by
  field_simp
  ring

/-- For positive u and v, the closed forms belonging to the two terms of ∫₀^∞ g(w) v²/(v²+w²) dw, namely πuv/(6(u+v)) and πuv(2u+v)/(6(u+v)²), add up to πuv(3u+2v)/(6(u+v)²). -/
theorem hyperpolarisability_integral_closed_forms_sum (u v : ℝ) (hu : 0 < u) (hv : 0 < v) :
    π * u * v / 6 * (1 / (u + v) + (2 * u + v) / (u + v) ^ 2) = π * u * v * (3 * u + 2 * v) / (6 * (u + v) ^ 2) := by
  field_simp
  ring

end FrequencyIdentitiesForTheDispersionEnergy
